import Mathlib

/-!
# Limiting oxide thickness on aluminium: response to temperature and jump barrier

An oxide grows on aluminium in O₂ as ions of charge q cross a barrier, aided by the uniform field of a fixed voltage V. With forward jumps alone, the thickness X grows at the rate R₀₀ exp[−(w − qaV/X)/t]. Here a is the half-jump distance, w the field-free barrier energy, and t = kT the thermal energy; w and R₀₀ are independent of temperature. The oxide counts as finished when the rate has fallen to a chosen Rmin < R₀₀.

With lam = ln(R₀₀/Rmin) and gs = qaV (an energy times a length), the limiting thickness is gs/(w − t·lam), provided w − t·lam > 0. This denominator is the field's share: the part of the barrier that the field must remove at the finish. The symbol dt = kΔT is the rise in thermal energy on warming by ΔT.
-/

open Real

namespace LimitingOxideThicknessOnAluminiumResponse

/-- At fixed gs, w and lam, and for a nonzero field's share, the logarithmic slope of the limiting thickness gs/(w − t·lam) with respect to the thermal energy t is t·lam/(w − t·lam). -/
theorem limiting_thickness_log_slope_in_temperature (gs w t lam : ℝ) (hgs : 0 < gs) (hw : 0 < w) (ht : 0 < t) (hlam : 0 < lam)
    (hne : gs / (w - t * lam) ≠ 0) (hne1 : w - t * lam ≠ 0) :
    t * deriv (fun t ↦ gs / (w - t * lam)) t / (gs / (w - t * lam)) = t * lam / (w - t * lam) := by
  have hder : HasDerivAt (fun t ↦ gs / (w - t * lam)) _ t :=
    (hasDerivAt_const _ gs).fun_div (((hasDerivAt_id' _).mul_const lam).const_sub w) hne1
  rw [hder.deriv]
  field_simp
  ring

/-- At fixed gs, t and lam, and for a nonzero field's share, the logarithmic slope of the limiting thickness gs/(w − t·lam) with respect to the barrier w is −w/(w − t·lam). -/
theorem limiting_thickness_log_slope_in_barrier (gs w t lam : ℝ) (hgs : 0 < gs) (hw : 0 < w) (ht : 0 < t) (hlam : 0 < lam)
    (hne : gs / (w - t * lam) ≠ 0) (hne1 : w - t * lam ≠ 0) :
    w * deriv (fun w ↦ gs / (w - t * lam)) w / (gs / (w - t * lam)) = (-w) / (w - t * lam) := by
  have hder : HasDerivAt (fun w ↦ gs / (w - t * lam)) _ w :=
    (hasDerivAt_const _ gs).fun_div ((hasDerivAt_id' _).sub_const (t * lam)) hne1
  rw [hder.deriv]
  field_simp
  ring

/-- Raising the thermal energy by dt and the barrier by dt·lam leaves the field's share w − t·lam unchanged. -/
theorem field_share_unchanged_when_higher_barrier_offsets_warming (w t lam dt : ℝ) (hw : 0 < w) (ht : 0 < t) (hlam : 0 < lam) (hdt : 0 < dt) :
    w + dt * lam - (t + dt) * lam = w - t * lam := by
  ring

end LimitingOxideThicknessOnAluminiumResponse
